import Mathlib

/-!
# Added mass and impedance of a wide perforated strip moving in a liquid

A rigid perforated strip of length L, width W and thickness d moves normal to a substrate, across a gap of height hs, in an incompressible Newtonian liquid of density ρ. The flow is linearised and varies as exp(σt). The holes are slender tubes with area fraction ph and areal impedance Zs (driving pressure divided by relative volume flow per unit strip area). The symbol ms stands for σρd.

The strip is much wider than the steady leakage length l, which for fixed holes is proportional to (√hs)³. The gap then contributes the added mass 6ρLl³/(5·hs), proportional to ((√hs)³)³/hs. The part of the mechanical impedance (−force/velocity) proportional to the area is LW·[Zs·(1 − s)² + ms·(ph − s)], with s = ms/Zs. These expressions are taken as given. For oscillatory motion Zs and ms are complex; here they are positive real numbers.
-/

open Real

namespace AddedMassAndImpedanceOfA

/-- For a wide strip with fixed holes, the factor ((√hs)³)³/hs in the added mass of the gap has the logarithmic derivative 7/2 with respect to ln hs, at every gap height hs > 0. -/
theorem gap_mass_exponent_in_gap_height_is_seven_halves (hs : ℝ) (hhs : 0 < hs) :
    hs * deriv (fun hs ↦ log (((√hs) ^ 3) ^ 3 / hs)) hs = 7 / 2 := by
  have hder : HasDerivAt (fun hs ↦ log (((√hs) ^ 3) ^ 3 / hs)) _ hs :=
    (((((hasDerivAt_id' _).sqrt (by positivity)).fun_pow 3).fun_pow 3).fun_div (hasDerivAt_id' _) (by positivity)).log (by positivity)
  rw [hder.deriv]
  grind

/-- For positive real ph, Zs and ms, the terms quadratic in s = ms/Zs cancel from the area part of the impedance. Per unit area, Zs·(1 − s)² + ms·(ph − s) equals Zs − ms·(2 − ph). -/
theorem quadratic_terms_cancel_in_area_part_of_impedance (ph Zs ms : ℝ) (hph : 0 < ph) (hZs : 0 < Zs) (hms : 0 < ms) :
    Zs * (1 - ms / Zs) ^ 2 + ms * (ph - ms / Zs) = Zs - ms * (2 - ph) := by
  field_simp
  ring

end AddedMassAndImpedanceOfA
